import Mathlib

/-!
# Adsorption and reaction on Pt powder in a batch reactor: quasi-steady coverage and initial slip

A gas is admitted to a closed, isothermal, well-mixed vessel containing Pt powder with initially empty, equivalent sites. It adsorbs, desorbs and reacts with Langmuir kinetics, and the gaseous product does not adsorb. The partial pressure of the reactant divided by its initial value p₀ is x. With the adsorption constant kₐ, kd and kr are the rate constants of desorption and reaction, each divided by kₐp₀. The fast time is tau = kₐp₀t, and ε is the ratio of sites to gas molecules admitted, so the slow time is ε·tau. The quasi-steady coverage at pressure x is h0, and Ylay is the coverage at time tau while the sites fill with the pressure held at x = 1.
-/

open Real

namespace AdsorptionAndReactionOnPtPowder

/-- At the coverage h0 = x/(x + kd + kr), adsorption is balanced by desorption and reaction together. -/
theorem coverage_rate_zero_at_quasi_steady_coverage (x kd kr h0 : ℝ) (hx : 0 < x) (hkd : 0 < kd) (hkr : 0 < kr)
    (eh0 : h0 = x / (x + kd + kr)) :
    x * (1 - h0) - (kd + kr) * h0 = 0 := by
  subst eh0
  field_simp
  ring

/-- At the coverage h0, the net rate of desorption minus adsorption, which is the rate of change of x in the slow time, equals −kr·x/(x + kd + kr). -/
theorem pressure_rate_at_quasi_steady_coverage (x kd kr h0 : ℝ) (hx : 0 < x) (hkd : 0 < kd) (hkr : 0 < kr)
    (eh0 : h0 = x / (x + kd + kr)) :
    (-x) * (1 - h0) + kd * h0 = (-kr) * x / (x + kd + kr) := by
  subst eh0
  field_simp
  ring

/-- The coverage Ylay = (1 − exp(−(1 + kd + kr)·tau))/(1 + kd + kr) has the derivative 1 − (1 + kd + kr)·Ylay with respect to tau, as the rate equation at x = 1 requires. -/
theorem filling_coverage_satisfies_rate_equation (kd kr tau Ylay : ℝ) (hkd : 0 < kd) (hkr : 0 < kr) (htau : 0 < tau)
    (eYlay : Ylay = (1 - exp ((-(1 + kd + kr)) * tau)) / (1 + kd + kr)) :
    deriv (fun tau ↦ (1 - exp ((-(1 + kd + kr)) * tau)) / (1 + kd + kr)) tau = 1 - (1 + kd + kr) * Ylay := by
  subst eYlay
  have hder : HasDerivAt (fun tau ↦ (1 - exp ((-(1 + kd + kr)) * tau)) / (1 + kd + kr)) _ tau :=
    (((hasDerivAt_id' _).const_mul (-(1 + kd + kr))).exp.const_sub 1).div_const (1 + kd + kr)
  rw [hder.deriv]
  field_simp
  ring

/-- The uptake term −1/(1 + kd + kr) and the reaction correction kr/(1 + kd + kr)² add up to −(1 + kd)/(1 + kd + kr)², the coefficient of ε in the corrected starting value of x. -/
theorem slip_coefficient_from_uptake_and_reaction_correction (kd kr : ℝ) (hkd : 0 < kd) (hkr : 0 < kr) :
    (-1) / (1 + kd + kr) + kr / (1 + kd + kr) ^ 2 = (-(1 + kd)) / (1 + kd + kr) ^ 2 := by
  field_simp
  ring

end AdsorptionAndReactionOnPtPowder
